import Mathlib

/-!
# Capillary levelling of a rippled resist film: substrate conditions and the decay-rate fraction

A resist film, an incompressible Newtonian liquid of viscosity η and mean thickness h, lies on a flat, rigid, no-slip substrate at height z = 0. Constant surface tension γ flattens a small ripple A·cos(kx) on its shear-free surface. The flow is two-dimensional and periodic, without inertia, gravity or long-range forces.

In the theorems, q = kh > 0 is the scaled thickness and s = kz the scaled height, k being the ripple's wavenumber.

The following results of the Stokes equations are taken as given. The vertical velocity is W·cos(kx) and the horizontal velocity is −(dW/ds)·sin(kx), where

W/N = (cosh q + q·sinh q)(sinh s − s·cosh s) + q·cosh(q)·s·sinh(s),

N = −γkA/[2η(cosh²q + q²)].

The amplitude A decays at the rate

G = [γk/(2η)]·(sinh 2q − 2q)/(cosh 2q + 1 + 2q²).
-/

open Real

namespace CapillaryLevellingOfARippledResist

/-- The vertical velocity profile W/N is zero at the substrate, s = 0. -/
theorem vertical_velocity_profile_vanishes_at_substrate (q : ℝ) (hq : 0 < q) :
    (cosh q + q * sinh q) * (sinh 0 - 0 * cosh 0) + q * cosh q * 0 * sinh 0 = 0 := by
  norm_num

/-- The derivative of the profile W/N with respect to s is zero at s = 0. This is the no-slip condition on the horizontal velocity at the substrate. -/
theorem vertical_velocity_profile_deriv_vanishes_at_substrate (q : ℝ) (hq : 0 < q) :
    deriv (fun s ↦ (cosh q + q * sinh q) * (sinh s - s * cosh s) + q * cosh q * s * sinh s) 0 = 0 := by
  have hder : HasDerivAt (fun s ↦ (cosh q + q * sinh q) * (sinh s - s * cosh s) + q * cosh q * s * sinh s) _ 0 :=
    (((hasDerivAt_id' _).sinh.fun_sub ((hasDerivAt_id' _).fun_mul (hasDerivAt_id' _).cosh)).const_mul (cosh q + q * sinh q)).fun_add (((hasDerivAt_id' _).const_mul (q * cosh q)).fun_mul (hasDerivAt_id' _).sinh)
  rw [hder.deriv]
  norm_num

/-- In the fraction that gives the levelling rate G in units of γk/(2η), the denominator cosh 2q + 1 + 2q² minus the numerator sinh 2q − 2q equals 1 + 2q + 2q² + exp(−2q). -/
theorem levelling_rate_denominator_sub_numerator (q : ℝ) (hq : 0 < q) :
    cosh (2 * q) + 1 + 2 * q ^ 2 - (sinh (2 * q) - 2 * q) = 1 + 2 * q + 2 * q ^ 2 + exp ((-2) * q) := by
  simp only [Real.sinh_eq, Real.cosh_eq, Real.tanh_eq_sinh_div_cosh]
  field_simp
  ring

end CapillaryLevellingOfARippledResist
